import Mathlib

/-!
# Cavity depth and pillar coverage from residual layers in thermal imprint

A rigid stamp with vertical pillars of one height is pressed into an incompressible polymer film of initial thickness h₀. The cavities fill completely, and no polymer crosses the edge of a field. In a sparse field the pillars cover the known area fraction f and leave a residual layer u under their tops. In a second field they cover an unknown fraction and leave a layer v. As is the mean of h₀ − u over the measured films, and Bs is the mean of h₀ − v. Volume conservation gives the inferred cavity depth (pillar height) dS = As/(1 − f) and the inferred pillar coverage of the second field gS = 1 − (1 − f)·Bs/As. The theorems take these formulas as hypotheses. The derivative is that of the inferred depth with respect to f at fixed As.
-/

open Real

namespace CavityDepthAndPillarCoverageFrom

/-- The step dS·(gS − f) between the residual layers of the two fields, computed from the inferred depth and coverage, equals As − Bs, whatever coverage f is assumed for the sparse field. -/
theorem residual_layer_step_independent_of_assumed_coverage (As Bs f dS gS : ℝ) (hAs : 0 < As) (hBs : 0 < Bs) (hf : 0 < f) (hne : 1 - f ≠ 0)
    (edS : dS = As / (1 - f)) (egS : gS = 1 - (1 - f) * Bs / As) :
    dS * (gS - f) = As - Bs := by
  subst egS edS
  field_simp
  ring

/-- At fixed As, the relative sensitivity (∂dS/∂f)·f/dS of the inferred cavity depth to the pillar coverage of the sparse field equals f/(1 − f). -/
theorem relative_sensitivity_of_depth_to_coverage (As f dS : ℝ) (hAs : 0 < As) (hf : 0 < f) (hne : 1 - f ≠ 0) (hne1 : dS ≠ 0)
    (edS : dS = As / (1 - f)) :
    deriv (fun f ↦ As / (1 - f)) f * f / dS = f / (1 - f) := by
  subst edS
  have hder : HasDerivAt (fun f ↦ As / (1 - f)) _ f :=
    (hasDerivAt_const _ As).fun_div ((hasDerivAt_id' _).const_sub 1) hne
  rw [hder.deriv]
  field_simp
  ring

end CavityDepthAndPillarCoverageFrom
